import Mathlib

/-!
# Unwinding a spin cycloid by easy-axis anisotropy

The magnetic order vector of an infinite multiferroic rotates in a fixed plane, at angle θ from the easy axis. Its energy density is w = aθ′² − dθ′ + K sin²θ, with constant positive stiffness a, chiral coupling d and anisotropy K. The variable x stands for the winding rate θ′, the derivative of θ with respect to position.

Minimizing the mean of w gives the following results, taken here as premises. At K = 0 the cycloid has wavenumber q₀ = d/(2a), and its period, a full 2π turn, is l = 4πa/d. It unwinds at the critical anisotropy K_c = π²d²/(16a). For weak anisotropy the period L obeys L/l ≈ 1 + u²/32, where u = K/(aq₀²). The symbol k denotes the ratio K/K_c, so that u = π²k/4.
-/

open Real

namespace UnwindingASpinCycloidByEasy

/-- Without anisotropy, the derivative of the energy density ax² − dx with respect to the winding rate x vanishes at x = d/(2a). -/
theorem isotropic_energy_stationary_at_cycloid_wavenumber (a d : ℝ) (ha : 0 < a) (hd : 0 < d) :
    deriv (fun x ↦ a * x ^ 2 - d * x) (d / (2 * a)) = 0 := by
  have hder : HasDerivAt (fun x ↦ a * x ^ 2 - d * x) _ (d / (2 * a)) :=
    (((hasDerivAt_id' _).fun_pow 2).const_mul a).fun_sub ((hasDerivAt_id' _).const_mul d)
  rw [hder.deriv]
  grind

/-- With the chiral coupling written as d = 4πa/l, where l is the period at zero anisotropy, the critical anisotropy π²d²/(16a) equals π⁴a/l². -/
theorem critical_anisotropy_in_terms_of_period (a l : ℝ) (ha : 0 < a) (hl : 0 < l) :
    π ^ 2 * (4 * π * a / l) ^ 2 / (16 * a) = π ^ 4 * a / l ^ 2 := by
  field_simp
  ring

/-- With u = π²k/4, the weak-anisotropy term u²/32 in the relative period L/l equals π⁴k²/512. -/
theorem quadratic_period_correction_in_terms_of_anisotropy_ratio (k : ℝ) (hk : 0 < k) :
    (π ^ 2 * k / 4) ^ 2 / 32 = π ^ 4 * k ^ 2 / 512 := by
  ring

end UnwindingASpinCycloidByEasy
